import Mathlib

/-!
# Bending of a cubic-crystal beam along [100] as a thin plate: transverse stress and elastic energy

A cubic-crystal beam along x∥[100], of width bs (along y∥[010]) and thickness ts, is bent to curvature ks and treated as a thin, linearly elastic plate. Es and nus are Young's modulus and Poisson's ratio for these axes; exx and eyy are the axial and transverse strains. zz is the outward distance from the midsurface, wv the midsurface's outward displacement w(y) from the cylinder of radius 1/ks, and wpp is d²w/dy².

Ds = Es·ts³/(12(1−nus²)) is the flexural rigidity, Isec = bs·ts³/12 the second moment of area, and bts = ks·bs²/ts the slenderness parameter.

The energy-minimising profile obeys Ds·d⁴w/dy⁴ + Es·ts·ks²·w = 0 and combines hyperbolic and trigonometric functions of u·y/bs, where u⁴ = Es·ts·ks²·bs⁴/(4Ds). Ff abbreviates 2(cosh u − cos u)/(u(sinh u + sin u)). The strains and this profile's energy contribution per unit length, Ds·nus²·ks²·bs·(1−Ff)/2, are taken as given.
-/

open Real

namespace BendingOfACubicCrystalBeam

/-- For the strains exx = ks·(zz + wv) and eyy = −nus·ks·wv − zz·wpp, the transverse stress Es·(eyy + nus·exx)/(1 − nus²) given by Hooke's law in plane stress equals −Es·zz·(wpp − nus·ks)/(1 − nus²). -/
theorem transverse_stress_from_strains (zz wv wpp ks Es nus exx eyy : ℝ) (hks : 0 < ks) (hEs : 0 < Es) (hnus : 0 < nus)
    (hne : 1 - nus ^ 2 ≠ 0) (eexx : exx = ks * (zz + wv))
    (eeyy : eyy = (-nus) * ks * wv - zz * wpp) :
    Es * (eyy + nus * exx) / (1 - nus ^ 2) = (-Es) * zz * (wpp - nus * ks) / (1 - nus ^ 2) := by
  subst eeyy eexx
  ring

/-- The combination Es·ts·ks²·bs⁴/(4Ds), which is the fourth power of the profile parameter u, equals 3(1 − nus²)·bts². -/
theorem profile_parameter_fourth_power_in_terms_of_slenderness (ks ts bs Es nus Ds bts : ℝ) (hks : 0 < ks) (hts : 0 < ts) (hbs : 0 < bs) (hEs : 0 < Es)
    (hnus : 0 < nus) (hne : 12 * (1 - nus ^ 2) ≠ 0) (hne1 : 4 * Ds ≠ 0)
    (eDs : Ds = Es * ts ^ 3 / (12 * (1 - nus ^ 2))) (ebts : bts = ks * bs ^ 2 / ts) :
    Es * ts * ks ^ 2 * bs ^ 4 / (4 * Ds) = 3 * (1 - nus ^ 2) * bts ^ 2 := by
  subst ebts eDs
  field_simp
  ring

/-- The slender-beam bending energy per unit length, Es·Isec·ks²/2, and the profile's contribution Ds·nus²·ks²·bs·(1 − Ff)/2 add up to Ds·bs·ks²·(1 − nus²·Ff)/2. -/
theorem beam_energy_plus_profile_energy_in_plate_form (ks ts bs Es u nus Ds Ff Isec : ℝ) (hks : 0 < ks) (hts : 0 < ts) (hbs : 0 < bs)
    (hEs : 0 < Es) (hu : 0 < u) (hnus : 0 < nus) (hne : 12 * (1 - nus ^ 2) ≠ 0)
    (hne1 : u * (sinh u + sin u) ≠ 0) (eDs : Ds = Es * ts ^ 3 / (12 * (1 - nus ^ 2)))
    (eFf : Ff = 2 * (cosh u - cos u) / (u * (sinh u + sin u)))
    (eIsec : Isec = bs * ts ^ 3 / 12) :
    Es * Isec * ks ^ 2 / 2 + Ds * nus ^ 2 * ks ^ 2 * bs * (1 - Ff) / 2 = Ds * bs * ks ^ 2 * (1 - nus ^ 2 * Ff) / 2 := by
  subst eIsec eFf eDs
  grind

end BendingOfACubicCrystalBeam
